import Mathlib

/-!
# Steps from the Hedin–Lundqvist correlation potential to the correlation energy

In a uniform, spin-unpolarised electron gas of density n and Wigner–Seitz radius r_s, the Hedin–Lundqvist correlation potential is assumed: v_c = −C·L(x), with L(x) = ln(1+1/x), x = r_s/A and positive constants C, A. Writing the correlation energy per electron as ε_c = −C·F(x), the relation v_c = d(nε_c)/dn becomes DF = L, where D = 1−(x/3)d/dx. The boundary condition nε_c→0 as n→0 gives F = L−x³J, with J(x) the integral of 1/(y⁴(1+y)) over y from x to ∞. Fx, Lx, Jx stand for F(x), L(x), J(x), and log is ln. The index k labels the powers x⁻ᵏ of the low-density series, which D multiplies by 1+k/3. In the last theorem, a correction b(1−n/n0) with amplitude b is added to the potential only below the threshold density n0.
-/

open Real

namespace StepsFromTheHedinLundqvistCorrelation

/-- For x > 0, the logarithm L(x) = ln(1 + 1/x) in the correlation potential has the derivative −1/(x(1 + x)). -/
theorem deriv_potential_logarithm (x : ℝ) (hx : 0 < x) :
    deriv (fun x ↦ log (1 + 1 / x)) x = (-1) / (x * (1 + x)) := by
  have hder : HasDerivAt (fun x ↦ log (1 + 1 / x)) _ x :=
    (((hasDerivAt_const _ 1).fun_div (hasDerivAt_id' _) (by positivity)).const_add 1).log (by positivity)
  rw [hder.deriv]
  field_simp
  ring

/-- For y > 0, the integrand 1/(y⁴(1 + y)) of J has the partial fractions 1/y⁴ − 1/y³ + 1/y² − 1/y + 1/(1 + y). -/
theorem energy_integrand_partial_fractions (y : ℝ) (hy : 0 < y) :
    1 / (y ^ 4 * (1 + y)) = 1 / y ^ 4 - 1 / y ^ 3 + 1 / y ^ 2 - 1 / y + 1 / (1 + y) := by
  field_simp
  ring

/-- For x > 0, given J = 1/(3x³) − 1/(2x²) + 1/x − L with L = ln(1 + 1/x), the combination L − x³J equals the Hedin–Lundqvist closed form F = (1 + x³) ln(1 + 1/x) + x/2 − x² − 1/3. -/
theorem energy_closed_form_from_integral_value (x Fx Lx Jx : ℝ) (hx : 0 < x)
    (eFx : Fx = (1 + x ^ 3) * log (1 + 1 / x) + x / 2 - x ^ 2 - 1 / 3)
    (eLx : Lx = log (1 + 1 / x)) (eJx : Jx = 1 / (3 * x ^ 3) - 1 / (2 * x ^ 2) + 1 / x - Lx) :
    Lx - x ^ 3 * Jx = Fx := by
  subst eJx eLx eFx
  field_simp
  ring

/-- For k > 0, the eigenvalue 1 + k/3 times 3/(k(k + 3)), the magnitude of the coefficient of x⁻ᵏ in F, equals 1/k, the magnitude of that coefficient in L. -/
theorem eigenvalue_times_energy_coefficient_eq_potential_coefficient (k : ℝ) (hk : 0 < k) :
    (1 + k / 3) * 3 / (k * (k + 3)) = 1 / k := by
  field_simp
  ring

/-- For k > 0, the magnitude 3/(k(k + 3)) of the coefficient of x⁻ᵏ in F splits into 1/k − 1/(k + 3). -/
theorem energy_coefficient_partial_fractions (k : ℝ) (hk : 0 < k) :
    3 / (k * (k + 3)) = 1 / k - 1 / (k + 3) := by
  field_simp
  ring

/-- For x > 0, the operator D = 1 − (x/3)d/dx, which takes the energy per electron to the potential, sends ln x to ln x − 1/3. -/
theorem energy_to_potential_operator_on_log (x : ℝ) (hx : 0 < x) :
    log x - x * deriv (fun x ↦ log x) x / 3 = log x - 1 / 3 := by
  have hder : HasDerivAt (fun x ↦ log x) _ x :=
    (hasDerivAt_id' _).log (by positivity)
  rw [hder.deriv]
  field_simp

/-- For positive n, n0 and b, the expression b·n0/(2n) for the correction to the energy per electron above the threshold, minus the expression b(1 − n/(2n0)) for the correction below it, equals b(n − n0)²/(2n·n0). -/
theorem energy_correction_minus_low_density_continuation (n n0 b : ℝ) (hn : 0 < n) (hn0 : 0 < n0) (hb : 0 < b) :
    b * n0 / (2 * n) - b * (1 - n / (2 * n0)) = b * (n - n0) ^ 2 / (2 * n * n0) := by
  field_simp
  ring

end StepsFromTheHedinLundqvistCorrelation
